import Mathlib

/-!
# Collective diffusion in a square lattice gas with site blocking

Adatoms on a square lattice of equivalent sites hop to nearest neighbours, and an attempt fails if the target site is occupied. There is no other interaction. The coverage x is the fraction of occupied sites, a is the site spacing, and G is the total attempt rate of one adatom over all four directions.

Two results for a large lattice in equilibrium are taken as premises. The jump diffusion coefficient, which describes the motion of the centre of mass, is (1 − x)Ga²/4. The chemical potential divided by k_BT is log(x/(1 − x)) plus a constant independent of x. The thermodynamic factor is x times the derivative of this logarithm with respect to x. The collective diffusion coefficient, which governs the spreading of a slowly varying coverage profile, is taken as the jump coefficient times the thermodynamic factor.
-/

open Real

namespace CollectiveDiffusionInASquareLattice

/-- The thermodynamic factor of the lattice gas at coverage x is 1/(1 − x). -/
theorem thermodynamic_factor_eq_one_div_one_sub_coverage (x : ℝ) (hx : 0 < x) (hne : 1 - x ≠ 0) :
    x * deriv (fun x ↦ log (x / (1 - x))) x = 1 / (1 - x) := by
  have hder : HasDerivAt (fun x ↦ log (x / (1 - x))) _ x :=
    ((hasDerivAt_id' _).fun_div ((hasDerivAt_id' _).const_sub 1) hne).log (by positivity)
  rw [hder.deriv]
  field_simp
  ring

/-- The jump diffusion coefficient times the thermodynamic factor equals Ga²/4, whatever the coverage x. -/
theorem jump_coefficient_mul_thermodynamic_factor (G a x : ℝ) (hG : 0 < G) (ha : 0 < a) (hx : 0 < x) (hne : 1 - x ≠ 0) :
    (1 - x) * G * a ^ 2 / 4 * x * deriv (fun x ↦ log (x / (1 - x))) x = G * a ^ 2 / 4 := by
  have hder : HasDerivAt (fun x ↦ log (x / (1 - x))) _ x :=
    ((hasDerivAt_id' _).fun_div ((hasDerivAt_id' _).const_sub 1) hne).log (by positivity)
  rw [hder.deriv]
  field_simp
  ring

end CollectiveDiffusionInASquareLattice
